import Mathlib

/-!
# Lindemann scheme: scaled rate equations and the first correction to the steady-state approximation

In the Lindemann scheme A+M ⇌ A*+M, A* → P, with mass-action kinetics at fixed temperature and volume, ka, kr and kc are the rate constants of activation, deactivation and reaction, and nn is the constant number density of M. Initially [A] = cA and [A*] = 0.

Put ep = ka/kr (small), lam = kc/(kr·nn), sS = 1+lam, x = [A]/cA, y = [A*]/(ep·cA) and t = ka·nn·τ, where τ is physical time. Then dx/dt = f = y−x and ep·dy/dt = g = x−sS·y. The steady-state approximation g = 0 gives y = h₀(x) = x/sS. To first order the slow manifold is y = h₀+ep·h₁.

The symbols xS and yS denote the closed-form solution x(t), y(t); mS is the slope of the slow invariant line y = mS·x; rsS and rfS are the slow and fast decay rates in scaled time t.
-/

open Real

namespace LindemannSchemeScaledRateEquationsAnd

/-- The mass-action rate of change of A, −ka·nn·[A] + kr·nn·[A*], written in the scaled variables and divided by cA·ka·nn, equals y − x. -/
theorem scaled_rate_of_reactant (x y ka kr nn cA : ℝ) (hx : 0 < x) (hy : 0 < y) (hka : 0 < ka) (hkr : 0 < kr)
    (hnn : 0 < nn) (hcA : 0 < cA) :
    ((-ka) * nn * cA * x + kr * nn * (ka / kr) * cA * y) / (cA * ka * nn) = y - x := by
  field_simp
  ring

/-- The mass-action rate of change of A*, ka·nn·[A] − (kr·nn + kc)·[A*], written in the scaled variables and divided by cA·ka·nn, equals x − (1 + lam)·y. -/
theorem scaled_rate_of_energised_molecule (x y ka kr kc nn cA : ℝ) (hx : 0 < x) (hy : 0 < y) (hka : 0 < ka) (hkr : 0 < kr)
    (hkc : 0 < kc) (hnn : 0 < nn) (hcA : 0 < cA) :
    (ka * nn * cA * x - (kr * nn + kc) * (ka / kr) * cA * y) / (cA * ka * nn) = x - (1 + kc / (kr * nn)) * y := by
  field_simp

/-- For the Lindemann scheme, the first-correction coefficient h₁ = (dh₀/dx)·f/(∂g/∂y), with f evaluated at the steady state y = x/sS, equals lam·x/sS³. -/
theorem first_correction_to_slow_manifold (x y lam sS : ℝ) (hx : 0 < x) (hy : 0 < y) (hlam : 0 < lam)
    (hne : deriv (fun y ↦ x - (1 + lam) * y) y ≠ 0) (esS : sS = 1 + lam) :
    deriv (fun x ↦ x / (1 + lam)) x * (x / sS - x) / deriv (fun y ↦ x - (1 + lam) * y) y = lam * x / sS ^ 3 := by
  subst esS
  have hder1 : HasDerivAt (fun x ↦ x / (1 + lam)) _ x :=
    (hasDerivAt_id' _).div_const (1 + lam)
  have hder2 : HasDerivAt (fun y ↦ x - (1 + lam) * y) _ y :=
    ((hasDerivAt_id' _).const_mul (1 + lam)).const_sub x
  rw [hder1.deriv, hder2.deriv]
  field_simp
  ring

/-- On the first-order slow manifold y = x/sS + ep·lam·x/sS³, the scaled rate y − x equals the steady-state rate −(lam/sS)·x multiplied by 1 − ep/sS². -/
theorem reactant_rate_on_corrected_slow_manifold (x ep lam sS : ℝ) (hx : 0 < x) (hep : 0 < ep) (hlam : 0 < lam) (esS : sS = 1 + lam) :
    x / sS + ep * lam * x / sS ^ 3 - x = (-(lam / sS)) * (1 - ep / sS ^ 2) * x := by
  subst esS
  field_simp
  ring

/-- The scaled steady-state decay coefficient lam/(1 + lam), multiplied by ka·nn to convert to physical time, equals the Lindemann coefficient ka·kc·nn/(kr·nn + kc). -/
theorem lindemann_coefficient_in_physical_units (ka kr kc nn : ℝ) (hka : 0 < ka) (hkr : 0 < kr) (hkc : 0 < kc) (hnn : 0 < nn) :
    ka * nn * (kc / (kr * nn)) / (1 + kc / (kr * nn)) = ka * kc * nn / (kr * nn + kc) := by
  field_simp

/-- For the closed-form expressions xS and yS, each a combination of a slow and a fast exponential, the offset yS − mS·xS from the slow invariant line equals −mS·exp(−rfS·t). It contains only the fast exponential, whose rate is rfS = sS/ep + mS. -/
theorem offset_from_slow_line_decays_at_fast_rate (t ep lam sS mS rfS rsS xS yS : ℝ) (ht : 0 < t) (hep : 0 < ep) (hlam : 0 < lam)
    (hne : sS - ep + √((sS - ep) ^ 2 + 4 * ep) ≠ 0) (hne1 : 1 + ep * mS ^ 2 ≠ 0)
    (esS : sS = 1 + lam) (emS : mS = 2 / (sS - ep + √((sS - ep) ^ 2 + 4 * ep)))
    (erfS : rfS = sS / ep + mS) (ersS : rsS = 1 - mS)
    (exS : xS = (exp ((-rsS) * t) + ep * mS ^ 2 * exp ((-rfS) * t)) / (1 + ep * mS ^ 2))
    (eyS : yS = mS * (exp ((-rsS) * t) - exp ((-rfS) * t)) / (1 + ep * mS ^ 2)) :
    yS - mS * xS = (-mS) * exp ((-rfS) * t) := by
  subst eyS exS ersS erfS emS esS
  field_simp
  ring

end LindemannSchemeScaledRateEquationsAnd
